import Mathlib

/-!
# Huang diffuse scattering from point defects: site variance and isotropic displacement field

Point defects displace the atoms of a crystal and cause diffuse scattering near Bragg peaks. Each site independently holds a defect with probability x, in one of two equally likely orientations, which change the scattering amplitude by A1 or A2, taken here as real and positive. mA is the mean amplitude change per site; the variance gives the diffuse intensity per site.

In an isotropic elastic solid, a defect with an isotropic dipole tensor produces the radial displacement A₀/r² at distance r. Its Fourier transform at wavenumber q contains the integral of sin t/t² − cos t/t over t = qr. k11 and k12 are the elastic constants C₁₁ and C₁₂, both taken as positive, and nu is Poisson's ratio C₁₂/(C₁₁ + C₁₂). The volume change ΔV of a body with a free surface satisfies 4πA₀ = ΔV(C₁₁ + 2C₁₂)/(3C₁₁).
-/

open Real

namespace HuangDiffuseScatteringFromPointDefects

/-- For a site with amplitude change 0 with probability 1 − x, and A1 or A2 with probability x/2 each, the variance about the mean mA equals x⟨A²⟩ − x²⟨A⟩², where ⟨ ⟩ averages over the two orientations. -/
theorem site_amplitude_variance_two_orientations (x A1 A2 mA : ℝ) (hx : 0 < x) (hA1 : 0 < A1) (hA2 : 0 < A2)
    (emA : mA = x * (A1 + A2) / 2) :
    (1 - x) * mA ^ 2 + x * (A1 - mA) ^ 2 / 2 + x * (A2 - mA) ^ 2 / 2 = x * (A1 ^ 2 + A2 ^ 2) / 2 - x ^ 2 * ((A1 + A2) / 2) ^ 2 := by
  subst emA
  ring

/-- For t > 0, the derivative of 1 − sin t/t with respect to t is sin t/t² − cos t/t, the radial integrand in the Fourier transform of the isotropic displacement field. -/
theorem antiderivative_of_radial_fourier_integrand (t : ℝ) (ht : 0 < t) :
    deriv (fun t ↦ 1 - sin t / t) t = sin t / t ^ 2 - cos t / t := by
  have hder : HasDerivAt (fun t ↦ 1 - sin t / t) _ t :=
    ((hasDerivAt_id' _).sin.fun_div (hasDerivAt_id' _) (by positivity)).const_sub 1
  rw [hder.deriv]
  field_simp
  ring

/-- The factor (C₁₁ + 2C₁₂)/(3C₁₁), which relates 4πA₀ to the volume change ΔV, equals (1 + nu)/(3(1 − nu)) in terms of Poisson's ratio nu. -/
theorem volume_change_factor_in_terms_of_poisson_ratio (k11 k12 nu : ℝ) (hk11 : 0 < k11) (hk12 : 0 < k12) (hne : 3 * (1 - nu) ≠ 0)
    (enu : nu = k12 / (k11 + k12)) :
    (k11 + 2 * k12) / (3 * k11) = (1 + nu) / (3 * (1 - nu)) := by
  subst enu
  grind

end HuangDiffuseScatteringFromPointDefects
